import Mathlib

/-!
# Sensitivity of acid diffusivity and density inferred from concentration noise

Point acids in a model ArF resist start a bake of length tau as a homogeneous Poisson process. None are created or lost, and each spreads as a Gaussian concentration with constant diffusivity in an unbounded film. The correlation coefficient of the final concentration field at two points a distance lam apart is p. The standard deviation of the time-averaged concentration field at a fixed point, divided by its mean, is q. In this model the diffusivity is lam² / (8 · tau · log(1/p)), with the natural logarithm, and nsym is the number density of acids, expressed through q, p and lam. The theorems concern the derivatives of these two expressions with respect to the measured quantities p and q.
-/

open Real

namespace SensitivityOfAcidDiffusivityAndDensity

/-- The derivative of the inferred diffusivity with respect to the correlation coefficient p, divided by the diffusivity itself, is 1/(p · log(1/p)). The bake time and the distance between the two points are held fixed. -/
theorem relative_derivative_of_diffusivity_wrt_correlation (tau lam p : ℝ) (htau : 0 < tau) (hlam : 0 < lam) (hp : 0 < p)
    (hne : lam ^ 2 / (8 * tau * log (1 / p)) ≠ 0) (hne1 : 8 * tau * log (1 / p) ≠ 0)
    (hne2 : p * log (1 / p) ≠ 0) :
    deriv (fun p ↦ lam ^ 2 / (8 * tau * log (1 / p))) p / (lam ^ 2 / (8 * tau * log (1 / p))) = 1 / (p * log (1 / p)) := by
  have hder : HasDerivAt (fun p ↦ lam ^ 2 / (8 * tau * log (1 / p))) _ p :=
    (hasDerivAt_const _ (lam ^ 2)).fun_div ((((hasDerivAt_const _ 1).fun_div (hasDerivAt_id' _) (by positivity)).log (by positivity)).const_mul (8 * tau)) hne1
  rw [hder.deriv]
  field_simp
  ring

/-- The derivative of the inferred acid number density with respect to the relative noise amplitude q of the time-averaged field, divided by the density itself, is −2/q. The correlation coefficient and the distance between the two points are held fixed. -/
theorem relative_derivative_of_acid_density_wrt_noise_amplitude (q lam p nsym : ℝ) (hq : 0 < q) (hlam : 0 < lam) (hp : 0 < p) (hne : nsym ≠ 0)
    (ensym : nsym = 4 * (2 - √2) / q ^ 2 * (√(2 * log (1 / p) / (π * lam ^ 2))) ^ 3) :
    deriv (fun q ↦ 4 * (2 - √2) / q ^ 2 * (√(2 * log (1 / p) / (π * lam ^ 2))) ^ 3) q / nsym = (-2) / q := by
  subst ensym
  have hder : HasDerivAt (fun q ↦ 4 * (2 - √2) / q ^ 2 * (√(2 * log (1 / p) / (π * lam ^ 2))) ^ 3) _ q :=
    ((hasDerivAt_const _ (4 * (2 - √2))).fun_div ((hasDerivAt_id' _).fun_pow 2) (by positivity)).mul_const ((√(2 * log (1 / p) / (π * lam ^ 2))) ^ 3)
  rw [hder.deriv]
  grind

end SensitivityOfAcidDiffusivityAndDensity
